import Mathlib

/-!
# Photon noise of a microbolometer pixel and a scene at different temperatures

A thermal detector pixel exchanges radiation with a blackbody scene whose temperature may differ from its own. Its absorptivity ee is the same at all frequencies, angles and temperatures. The radiation is divided into wave packets, and scene radiation and pixel emission are independent thermal states. At optical frequency ν, ns is the mean photon occupation at the scene temperature and nd is that at the pixel temperature. The variance of the net number of photons absorbed per packet is taken as given: ee²[ns(1+ns) + nd(1+nd)] + ee(1−ee)[ns(1+nd) + nd(1+ns)].

In the second theorem, t is the absolute temperature and y = hν/k, with h Planck's constant and k Boltzmann's constant. The mean thermal occupation is then n = 1/(exp(y/t) − 1), and its derivative is taken with respect to t at fixed y.
-/

open Real

namespace PhotonNoiseOfAMicrobolometerPixel

/-- The expression for the variance of the net absorbed photon number equals ee[ns(1+ns) + nd(1+nd)] minus ee(1−ee) times the squared difference between the scene and pixel occupations. -/
theorem net_absorbed_photon_variance_rearranged (ns nd ee : ℝ) (hns : 0 < ns) (hnd : 0 < nd) (hee : 0 < ee) :
    ee ^ 2 * (ns * (1 + ns) + nd * (1 + nd)) + ee * (1 - ee) * (ns * (1 + nd) + nd * (1 + ns)) = ee * (ns * (1 + ns) + nd * (1 + nd)) - ee * (1 - ee) * (ns - nd) ^ 2 := by
  ring

/-- At fixed optical frequency, the derivative of the thermal occupation n = 1/(exp(y/t) − 1) with respect to the temperature t equals (y/t²)·n(1+n). -/
theorem thermal_occupation_temperature_derivative (t y : ℝ) (ht : 0 < t) (hy : 0 < y) (hne : exp (y / t) - 1 ≠ 0) :
    deriv (fun t ↦ 1 / (exp (y / t) - 1)) t = y / t ^ 2 * (1 / (exp (y / t) - 1)) * (1 + 1 / (exp (y / t) - 1)) := by
  have hder : HasDerivAt (fun t ↦ 1 / (exp (y / t) - 1)) _ t :=
    (hasDerivAt_const _ 1).fun_div (((hasDerivAt_const _ y).fun_div (hasDerivAt_id' _) (by positivity)).exp.sub_const 1) hne
  rw [hder.deriv]
  field_simp
  ring

end PhotonNoiseOfAMicrobolometerPixel
